import Mathlib

/-!
# Electron–phonon scattering weights: detailed balance and pairwise sums

An electron state of energy ω, measured from the Fermi level of a normal metal, exchanges phonons of energy Ω with partner states at ω − Ω and ω + Ω. The phonons and partner states are in equilibrium at temperature T. With β = 1/(k_B T), the variables are x = βΩ and y = βω, both assumed positive. The Bose function is n = 1/(exp x − 1), and the Fermi function is f(E) = 1/(exp(βE) + 1), so f(ω ± Ω) = 1/(exp(y ± x) + 1) and f(Ω ± ω) = 1/(exp(x ± y) + 1).

In Fermi's golden rule, scattering out of and into the state carries four weights:
out by emission, (n + 1)[1 − f(ω − Ω)];
out by absorption, n[1 − f(ω + Ω)];
in by absorption, n·f(ω − Ω);
in by emission, (n + 1)·f(ω + Ω).
-/

open Real

namespace ElectronPhononScatteringWeightsDetailedBalance

/-- For the partner energy ω − Ω, the weight for scattering in by absorption divided by the weight for scattering out by emission is exp(−βω). -/
theorem in_out_weight_ratio_lower_partner (x y : ℝ) (hx : 0 < x) (hy : 0 < y)
    (hne : (1 / (exp x - 1) + 1) * (1 - 1 / (exp (y - x) + 1)) ≠ 0) (hne1 : exp x - 1 ≠ 0) :
    1 / (exp x - 1) / (exp (y - x) + 1) / ((1 / (exp x - 1) + 1) * (1 - 1 / (exp (y - x) + 1))) = exp (-y) := by
  simp only [Real.exp_add, Real.exp_sub, Real.exp_neg]
  field_simp
  ring

/-- For the partner energy ω + Ω, the weight for scattering in by emission divided by the weight for scattering out by absorption is exp(−βω). -/
theorem in_out_weight_ratio_upper_partner (x y : ℝ) (hx : 0 < x) (hy : 0 < y)
    (hne : 1 / (exp x - 1) * (1 - 1 / (exp (y + x) + 1)) ≠ 0) (hne1 : exp x - 1 ≠ 0) :
    (1 / (exp x - 1) + 1) / (exp (y + x) + 1) / (1 / (exp x - 1) * (1 - 1 / (exp (y + x) + 1))) = exp (-y) := by
  simp only [Real.exp_add, Real.exp_sub, Real.exp_neg]
  field_simp
  ring

/-- For the partner energy ω − Ω, the weights for scattering out by emission and in by absorption add up to n + f(Ω − ω). -/
theorem weight_sum_lower_partner (x y : ℝ) (hx : 0 < x) (hy : 0 < y) (hne : exp x - 1 ≠ 0) :
    (1 / (exp x - 1) + 1) * (1 - 1 / (exp (y - x) + 1)) + 1 / (exp x - 1) / (exp (y - x) + 1) = 1 / (exp x - 1) + 1 / (exp (x - y) + 1) := by
  simp only [Real.exp_add, Real.exp_sub, Real.exp_neg]
  field_simp
  ring

/-- For the partner energy ω + Ω, the weights for scattering out by absorption and in by emission add up to n + f(Ω + ω). -/
theorem weight_sum_upper_partner (x y : ℝ) (hx : 0 < x) (hy : 0 < y) (hne : exp x - 1 ≠ 0) :
    1 / (exp x - 1) * (1 - 1 / (exp (y + x) + 1)) + (1 / (exp x - 1) + 1) / (exp (y + x) + 1) = 1 / (exp x - 1) + 1 / (exp (x + y) + 1) := by
  ring

end ElectronPhononScatteringWeightsDetailedBalance
